import Mathlib

/-!
# Capacitance of a line gap with damaged sidewall layers

A wire lies between two grounded neighbours, with equal gaps of width s filled with a linear dielectric of permittivity ε₀ (the undamaged film, not the vacuum). Plasma damage raises the permittivity by Δε in a layer of thickness d on both sidewalls of each gap. The field is taken as horizontal and uniform over the line height, and fields outside the gaps are left out.

In the theorems, f = 2d/s is the damaged fraction of the gap width, x = Δε/ε₀ is the relative rise in permittivity of the damaged layers, and ratio = C₁/C₀ is the capacitance per unit length after damage divided by that before. The damaged and undamaged layers are in series, which gives C₁/C₀ = 1/(1 − f + f/(1 + x)). The theorems take this expression as their premise.
-/

open Real

namespace CapacitanceOfALineGapWith

/-- For positive f and x and nonzero denominators, the series capacitance ratio C₁/C₀ = 1/(1 − f + f/(1 + x)) gives the relative capacitance change C₁/C₀ − 1 = f·x/(1 + (1 − f)·x). -/
theorem relative_capacitance_change_of_series_layers (f x ratio : ℝ) (hf : 0 < f) (hx : 0 < x) (hne : 1 - f + f / (1 + x) ≠ 0)
    (hne1 : 1 + (1 - f) * x ≠ 0) (eratio : ratio = 1 / (1 - f + f / (1 + x))) :
    ratio - 1 = f * x / (1 + (1 - f) * x) := by
  subst eratio
  grind

/-- For positive f, the derivative of the series capacitance ratio 1/(1 − f + f/(1 + x)) with respect to the relative permittivity rise x, taken at x = 0, equals the damaged fraction f. -/
theorem initial_slope_of_capacitance_ratio_eq_damaged_fraction (f : ℝ) (hf : 0 < f) (hne : 1 - f + f / (1 + 0) ≠ 0) :
    deriv (fun x ↦ 1 / (1 - f + f / (1 + x))) 0 = f := by
  have hder : HasDerivAt (fun x ↦ 1 / (1 - f + f / (1 + x))) _ 0 :=
    (hasDerivAt_const _ 1).fun_div (((hasDerivAt_const _ f).fun_div ((hasDerivAt_id' _).const_add 1) (by positivity)).const_add (1 - f)) (by positivity)
  rw [hder.deriv]
  ring

end CapacitanceOfALineGapWith
